import Mathlib

/-!
# Small Dirac component and the harmonic quantum dot: gradient factor, moments and level shifts

A Dirac particle of mass m has large component φ and small component Xφ. The following formulas are premises. With q=p/mc and gam=√(1+q²), the free X has amplitude f=q/(1+gam). A uniform gradient of the potential energy V adds, to first order, iħσ·(Gt∇⊥V+Gl∇∥V)/(2m²c³), with directions relative to the momentum.

In the well V=mω²r²/2, lam is λ=ħω/mc². Non-relativistic states have radial number n, orbital number l and energy en·ħω, where en=2n+l+3/2. With ρ=r/√(ħ/mω), ρ² is tridiagonal in n, with diagonal element en and squared off-diagonal elements bp (to n+1) and bm (to n−1); mom4 and mom6 are the closed forms of ⟨ρ⁴⟩ and ⟨ρ⁶⟩.

On these states, X's terms cubic and linear in momentum have norm ratio (λ/8)√R, where R=10en²−6l(l+1)+25/2. The first-order level shift is λħωB, where B=−(3en²−l(l+1)+3/4)/16+3/8+s/4 sums the kinetic, Darwin and spin-orbit corrections, and s is the eigenvalue of σ·L/ħ.
-/

open Real

namespace SmallDiracComponentAndTheHarmonic

/-- For q > 0, the derivative of the free amplitude f with respect to q, divided by gam, equals the parallel gradient factor Gl = Gt/gam, where Gt = 1/(gam(gam+1)). -/
theorem free_amplitude_deriv_div_gamma_eq_parallel_factor (q gam Gt Gl : ℝ) (hq : 0 < q) (egam : gam = √(1 + q ^ 2))
    (eGt : Gt = 1 / (gam * (gam + 1))) (eGl : Gl = Gt / gam) :
    deriv (fun q ↦ q / (1 + √(1 + q ^ 2))) q / gam = Gl := by
  subst eGl eGt egam
  have hder : HasDerivAt (fun q ↦ q / (1 + √(1 + q ^ 2))) _ q :=
    (hasDerivAt_id' _).fun_div (((((hasDerivAt_id' _).fun_pow 2).const_add 1).sqrt (by positivity)).const_add 1) (by positivity)
  rw [hder.deriv]
  grind

/-- With bp = (n+1)(n+l+3/2) and bm = n(n+l+1/2), the sum en² + bp + bm that gives ⟨ρ⁴⟩ equals (3en² − l(l+1) + 3/4)/2. -/
theorem oscillator_fourth_moment_closed_form (n l bm bp en mom4 : ℝ) (ebm : bm = n * (n + l + 1 / 2))
    (ebp : bp = (n + 1) * (n + l + 3 / 2)) (een : en = 2 * n + l + 3 / 2)
    (emom4 : mom4 = (3 * en ^ 2 - l * (l + 1) + 3 / 4) / 2) :
    en ^ 2 + bp + bm = mom4 := by
  subst emom4 een ebp ebm
  ring

/-- With bp = (n+1)(n+l+3/2) and bm = n(n+l+1/2), the sum en³ + (3en+2)bp + (3en−2)bm that gives ⟨ρ⁶⟩ equals en(5en² − 3l(l+1) + 25/4)/2. -/
theorem oscillator_sixth_moment_closed_form (n l bm bp en mom6 : ℝ) (ebm : bm = n * (n + l + 1 / 2))
    (ebp : bp = (n + 1) * (n + l + 3 / 2)) (een : en = 2 * n + l + 3 / 2)
    (emom6 : mom6 = en * (5 * en ^ 2 - 3 * l * (l + 1) + 25 / 4) / 2) :
    en ^ 3 + (3 * en + 2) * bp + (3 * en - 2) * bm = mom6 := by
  subst emom6 een ebp ebm
  ring

/-- For radial number n = 0, the radicand R in the norm ratio of the cubic to the linear term equals 4l² + 24l + 35. -/
theorem cubic_term_radicand_at_n_zero (l : ℝ) :
    10 * (2 * 0 + l + 3 / 2) ^ 2 - 6 * l * (l + 1) + 25 / 2 = 4 * l ^ 2 + 24 * l + 35 := by
  ring

/-- For l = 0, where s = 0 and en = 2n + 3/2, the kinetic and Darwin terms of the shift coefficient B add up to −3en²/16 + 21/64. -/
theorem level_shift_coefficient_at_l_zero (n : ℝ) :
    (-(3 * (2 * n + 0 + 3 / 2) ^ 2 - 0 * (0 + 1) + 3 / 4)) / 16 + 3 / 8 = (-3) * (2 * n + 3 / 2) ^ 2 / 16 + 21 / 64 := by
  ring

/-- For λ > 0, the l = 0 shift coefficient −3en²/16 + 21/64, evaluated at en² = 16/(3λ) + 7/4, equals −1/λ, which corresponds to a first-order shift of −ħω. -/
theorem l_zero_shift_is_minus_one_quantum_at_crossover (lam : ℝ) (hlam : 0 < lam) :
    (-3) * (16 / (3 * lam) + 7 / 4) / 16 + 21 / 64 = (-1) / lam := by
  ring

end SmallDiracComponentAndTheHarmonic
